import Mathlib

/-!
# Sheath and meniscus of a plasma ion source

Cold, collisionless ions of mass Ms and charge qs (the elementary charge) leave a plasma with speed u0 and cross a planar gap to an extraction electrode. The electrons are Boltzmann-distributed with thermal energy th = kTₑ. At the sheath edge both densities equal nₛ; Us is the potential drop from there, and eta = qs·Us/th. Ion flux and energy conservation give the net charge density in Poisson's equation, in units of qs·nₛ, as 1/√(1 + 2·qs·Us/(Ms·u0²)) − exp(−qs·Us/th). The Bohm speed is √(th/Ms).

The meniscus, the plasma boundary, lies a distance ss from the electrode. At ss = dd the Child–Langmuir current (electrons and entry speed neglected) equals the current the plasma supplies. For slow motion at fixed voltage, plasma density and drift speed u0 (the Bohm speed), current balance gives d(ss)/dt = u0·(dd²/ss² − 1).
-/

open Real

namespace SheathAndMeniscusOfAPlasma

/-- At the sheath edge, Us = 0, the derivative of the normalized net charge density with respect to the potential drop Us is qs/th − qs/(Ms·u0²). -/
theorem charge_density_slope_at_sheath_edge (Ms qs th u0 : ℝ) (hMs : 0 < Ms) (hqs : 0 < qs) (hth : 0 < th) (hu0 : 0 < u0)
    (hne : √(1 + 2 * qs * 0 / (Ms * u0 ^ 2)) ≠ 0) :
    deriv (fun Us ↦ 1 / √(1 + 2 * qs * Us / (Ms * u0 ^ 2)) - exp ((-qs) * Us / th)) 0 = qs / th - qs / (Ms * u0 ^ 2) := by
  have hder : HasDerivAt (fun Us ↦ 1 / √(1 + 2 * qs * Us / (Ms * u0 ^ 2)) - exp ((-qs) * Us / th)) _ 0 :=
    ((hasDerivAt_const _ 1).fun_div (((((hasDerivAt_id' _).const_mul (2 * qs)).div_const (Ms * u0 ^ 2)).const_add 1).sqrt (by positivity)) (by positivity)).fun_sub (((hasDerivAt_id' _).const_mul (-qs)).div_const th).exp
  rw [hder.deriv]
  simp
  ring

/-- The rate of change of the gap width, u0·(dd²/ss² − 1), has the derivative −2·u0/dd with respect to ss at the equilibrium width ss = dd. -/
theorem gap_rate_slope_at_equilibrium (dd u0 : ℝ) (hdd : 0 < dd) (hu0 : 0 < u0) :
    deriv (fun ss ↦ u0 * (dd ^ 2 / ss ^ 2 - 1)) dd = (-2) * u0 / dd := by
  have hder : HasDerivAt (fun ss ↦ u0 * (dd ^ 2 / ss ^ 2 - 1)) _ dd :=
    (((hasDerivAt_const _ (dd ^ 2)).fun_div ((hasDerivAt_id' _).fun_pow 2) (by positivity)).sub_const 1).const_mul u0
  rw [hder.deriv]
  field_simp
  ring

/-- For eta > 0, half the derivative of G(eta) = 2(√(1 + 2·eta) − 1) − 2(1 − exp(−eta)) with respect to eta equals 1/√(1 + 2·eta) − exp(−eta), the normalized net charge density for ions entering at the Bohm speed. -/
theorem half_deriv_sheath_first_integral_eq_charge_density (eta : ℝ) (heta : 0 < eta) :
    deriv (fun eta ↦ 2 * (√(1 + 2 * eta) - 1) - 2 * (1 - exp (-eta))) eta / 2 = 1 / √(1 + 2 * eta) - exp (-eta) := by
  have hder : HasDerivAt (fun eta ↦ 2 * (√(1 + 2 * eta) - 1) - 2 * (1 - exp (-eta))) _ eta :=
    ((((((hasDerivAt_id' _).const_mul 2).const_add 1).sqrt (by positivity)).sub_const 1).const_mul 2).fun_sub (((hasDerivAt_id' _).fun_neg.exp.const_sub 1).const_mul 2)
  rw [hder.deriv]
  ring

end SheathAndMeniscusOfAPlasma
